import Mathlib

/-!
# Ideal Fermi gas at fixed particle number: second and third orders of the logarithm of the permutation-cycle expansion

Consider Np non-interacting fermions with g internal states, in volume V, with thermal wavelength λ. Summing over permutation cycles gives the canonical partition function Z = (M^Np/Np!)·W, where M = gV/λ³ and W = 1 + w1/M + w2/M² + w3/M³ + …. The expressions for w1, w2, w3 come from counting permutations and are taken as premises.

The symbols u2, u3, u4 stand for the signed cycle weights (−1)^(ℓ−1)/ℓ^(5/2) for lengths ℓ = 2, 3, 4. The falling factorials are N2 = Np(Np − 1), N3 = N2(Np − 2) and N4 = N3(Np − 3). The symbols k2 and k3 denote reduced expressions for the coefficients of 1/M² and 1/M³ in ln W, which enters the free energy. The theorems are algebraic identities, with Np any positive real number and u2, u3, u4 arbitrary reals.
-/

open Real

namespace IdealFermiGasAtFixedParticle

/-- With w1 = u2·N2 and w2 = u3·N3 + u2²·N4/2, the second-order coefficient of ln W, w2 − w1²/2, equals k2 = u3·N3 − u2²(2Np − 3)·N2. -/
theorem log_cycle_expansion_second_order_coefficient (Np u2 u3 N2 N3 k2 w1 N4 w2 : ℝ) (hNp : 0 < Np) (eN2 : N2 = Np * (Np - 1))
    (eN3 : N3 = N2 * (Np - 2)) (ek2 : k2 = u3 * N3 - u2 ^ 2 * (2 * Np - 3) * N2)
    (ew1 : w1 = u2 * N2) (eN4 : N4 = N3 * (Np - 3)) (ew2 : w2 = u3 * N3 + u2 ^ 2 * N4 / 2) :
    w2 - w1 ^ 2 / 2 = k2 := by
  subst ew2 eN4 ew1 ek2 eN3 eN2
  ring

/-- Let w1 and w2 be as before, and let w3 be the sum of the contributions of one 4-cycle, of a 3-cycle with a 2-cycle, and of three 2-cycles. Then the third-order coefficient of ln W, w3 − w1·w2 + w1³/3, equals k3 = u4·N4 − 6·u2·u3(Np − 2)·N3 + (4/3)·u2³(5Np² − 17Np + 15)·N2. -/
theorem log_cycle_expansion_third_order_coefficient (Np u2 u3 u4 N2 N3 N4 k3 w1 w2 w3 : ℝ) (hNp : 0 < Np) (eN2 : N2 = Np * (Np - 1))
    (eN3 : N3 = N2 * (Np - 2)) (eN4 : N4 = N3 * (Np - 3))
    (ek3 : k3 = u4 * N4 - 6 * u2 * u3 * (Np - 2) * N3 + 4 / 3 * u2 ^ 3 * (5 * Np ^ 2 - 17 * Np + 15) * N2)
    (ew1 : w1 = u2 * N2) (ew2 : w2 = u3 * N3 + u2 ^ 2 * N4 / 2)
    (ew3 : w3 = u4 * N4 + u2 * u3 * N4 * (Np - 4) + u2 ^ 3 * N4 * (Np - 4) * (Np - 5) / 6) :
    w3 - w1 * w2 + w1 ^ 3 / 3 = k3 := by
  subst ew3 ew2 ew1 ek3 eN4 eN3 eN2
  ring

end IdealFermiGasAtFixedParticle
